import Mathlib

/-!
# Adhesion of two dried resist lines: contact energy and balance with shear

Two identical elastic lines (height H, width w, gap s, plane-strain modulus E′) on a rigid substrate stick face to face above an unbonded length a, with work of separation W. For thin lines with small slopes and unrotated ends, the energy per unit length relative to upright lines is U(a) = E′w³s²/(4a³) − W(H − a), minimal at L₀ = (3E′w³s²/(4W))^(1/4). Ws, Ls and Hs denote W, L₀ and H.

With end rotation and shear, the compliance is (a³ + λwa² + βw²a)/(E′w³), and balancing elastic energy release against W gives 3(a³ + λwa² + βw²a)²/(3a² + 2λwa + βw²) = L₀⁴. Here u is w, y is a/w, l is the dimensionless end-rotation compliance λ, b is β = 6E′/(5G) with shear modulus G, and Rr is the factor (1 + λy/β + y²/β)²/(1 + 2λy/β + 3y²/β).
-/

open Real

namespace AdhesionOfTwoDriedResistLines

/-- The thin-line energy at a = L₀, with E′w³s²/4 written as WL₀⁴/3, is WL₀⁴/(3L₀³) − W(H − L₀) = W(4L₀/3 − H), for positive W, L₀ and H. -/
theorem contact_energy_at_equilibrium_length (Ws Ls Hs : ℝ) (hWs : 0 < Ws) (hLs : 0 < Ls) (hHs : 0 < Hs) :
    Ws * Ls ^ 4 / (3 * Ls ^ 3) - Ws * (Hs - Ls) = Ws * (4 * Ls / 3 - Hs) := by
  field_simp
  ring

/-- For positive β, λ, w and y, the left side of the balance with end rotation and shear, taken at the unbonded length a = yw, equals the pure shear term 3βw⁴y² times the factor Rr. -/
theorem balance_factors_into_shear_term_and_correction (b l u y Rr : ℝ) (hb : 0 < b) (hl : 0 < l) (hu : 0 < u) (hy : 0 < y)
    (eRr : Rr = (1 + l * y / b + y ^ 2 / b) ^ 2 / (1 + 2 * l * y / b + 3 * y ^ 2 / b)) :
    3 * ((y * u) ^ 3 + l * u * (y * u) ^ 2 + b * u ^ 2 * (y * u)) ^ 2 / (3 * (y * u) ^ 2 + 2 * l * u * (y * u) + b * u ^ 2) = 3 * b * u ^ 4 * y ^ 2 * Rr := by
  subst eRr
  field_simp
  ring

end AdhesionOfTwoDriedResistLines
